import Mathlib

/-!
# Spontaneous etching of silicon by halogen atoms: product stoichiometry and apparent activation energies

Halogen atoms X from a Maxwellian gas etch a plane silicon surface spontaneously and in a steady state, forming volatile halides. Gas and surface share the temperature Tt, and kk is Boltzmann's constant. The reaction probability per incident atom is taken proportional to exp(−En/(kk·Tt)), where En is the activation energy per atom. Under these premises the etch rate is R = A·nn·√Tt·exp(−En/(kk·Tt)), where nn is the number density of the gas atoms and the coefficient A is independent of nn and Tt. The partial pressure of the atoms is pp = nn·kk·Tt. The apparent activation energy is kk·Tt²·d(ln R)/dTt. The theorems differentiate ln(R/A), which has the same derivative as ln R. The symbol b is the fraction of the removed silicon that leaves as SiX₂ when the rest leaves as SiX₄.
-/

open Real

namespace SpontaneousEtchingOfSiliconByHalogen

/-- If a fraction b of the silicon leaves as SiX₂ and the rest as SiX₄, the mean number of halogen atoms carried off per silicon atom, 2b + 4(1 − b), equals 4 − 2b. -/
theorem mean_halogen_per_silicon_for_dihalide_tetrahalide_mixture (b : ℝ) (hb : 0 < b) :
    2 * b + 4 * (1 - b) = 4 - 2 * b := by
  ring

/-- For an etch rate proportional to nn·√Tt·exp(−En/(kk·Tt)), the apparent activation energy at fixed atom density nn is En + kk·Tt/2. -/
theorem apparent_activation_energy_at_fixed_density (kk Tt En nn : ℝ) (hkk : 0 < kk) (hTt : 0 < Tt) (hEn : 0 < En) (hnn : 0 < nn) :
    kk * Tt ^ 2 * deriv (fun Tt ↦ log (nn * √Tt * exp ((-En) / (kk * Tt)))) Tt = En + kk * Tt / 2 := by
  have hder : HasDerivAt (fun Tt ↦ log (nn * √Tt * exp ((-En) / (kk * Tt)))) _ Tt :=
    ((((hasDerivAt_id' _).sqrt (by positivity)).const_mul nn).fun_mul ((hasDerivAt_const _ (-En)).fun_div ((hasDerivAt_id' _).const_mul kk) (by positivity)).exp).log (by positivity)
  rw [hder.deriv]
  field_simp
  rw [Real.sq_sqrt (by positivity)]
  ring

/-- For an etch rate proportional to nn·√Tt·exp(−En/(kk·Tt)) with nn = pp/(kk·Tt), the apparent activation energy at fixed partial pressure pp is En − kk·Tt/2. -/
theorem apparent_activation_energy_at_fixed_pressure (kk Tt En pp : ℝ) (hkk : 0 < kk) (hTt : 0 < Tt) (hEn : 0 < En) (hpp : 0 < pp) :
    kk * Tt ^ 2 * deriv (fun Tt ↦ log (pp / (kk * Tt) * √Tt * exp ((-En) / (kk * Tt)))) Tt = En - kk * Tt / 2 := by
  have hder : HasDerivAt (fun Tt ↦ log (pp / (kk * Tt) * √Tt * exp ((-En) / (kk * Tt)))) _ Tt :=
    ((((hasDerivAt_const _ pp).fun_div ((hasDerivAt_id' _).const_mul kk) (by positivity)).fun_mul ((hasDerivAt_id' _).sqrt (by positivity))).fun_mul ((hasDerivAt_const _ (-En)).fun_div ((hasDerivAt_id' _).const_mul kk) (by positivity)).exp).log (by positivity)
  rw [hder.deriv]
  field_simp
  rw [Real.sq_sqrt (by positivity)]
  ring

end SpontaneousEtchingOfSiliconByHalogen
